import Mathlib

/-!
# Oxygen balance and wall recession of a silica crucible in Czochralski silicon growth

A silicon melt dissolves its silica crucible. The well-mixed melt, of oxygen concentration C, gains flux kk·(cs−C) over wetted area aw and loses flux ke·C over free-surface area asf; kk and ke are mass transfer and evaporation coefficients, cs the saturation concentration. Crystal growth freezes melt volume qq per unit time, with segregation coefficient 1. Time is tt, vol is the melt volume (initial, if shrinking), and ff is C's initial excess over its steady value. The wall recedes at speed (om/2)·kk·(cs−C), om being the volume per SiO₂ unit. With u the steady C/cs beforehand, doubling kk or ke multiplies the steady speed by 2/(1+u) or 2/(2−u), respectively. We assume cs ∝ exp(−bb/temp), with wall temperature temp and bb = E/k_B (an energy over Boltzmann's constant); in the trial concentration exp(bb·tt), bb is instead a growth rate.
-/

open Real

namespace OxygenBalanceAndWallRecessionOf

/-- For the shrinking melt volume V = vol − qq·tt and the trial concentration C = exp(bb·tt), the rate of change of the oxygen content V·C plus the crystal's uptake qq·C equals V·dC/dt. -/
theorem crystal_term_cancels_for_exponential_concentration (vol qq tt bb : ℝ) (hvol : 0 < vol) (hqq : 0 < qq) (htt : 0 < tt) (hbb : 0 < bb) :
    deriv (fun tt ↦ (vol - qq * tt) * exp (bb * tt)) tt + qq * exp (bb * tt) = (vol - qq * tt) * deriv (fun tt ↦ exp (bb * tt)) tt := by
  have hder1 : HasDerivAt (fun tt ↦ (vol - qq * tt) * exp (bb * tt)) _ tt :=
    (((hasDerivAt_id' _).const_mul qq).const_sub vol).fun_mul ((hasDerivAt_id' _).const_mul bb).exp
  have hder2 : HasDerivAt (fun tt ↦ exp (bb * tt)) _ tt :=
    ((hasDerivAt_id' _).const_mul bb).exp
  rw [hder1.deriv, hder2.deriv]
  ring

/-- At fixed melt volume and areas, the steady concentration cs·kk·aw/(kk·aw + ke·asf) plus an excess ff that decays exponentially with time constant vol/(kk·aw + ke·asf) satisfies the oxygen balance vol·dC/dt = kk·aw·cs − (kk·aw + ke·asf)·C. -/
theorem exponential_relaxation_solves_oxygen_balance (kk ke aw asf cs vol tt ff : ℝ) (hkk : 0 < kk) (hke : 0 < ke) (haw : 0 < aw)
    (hasf : 0 < asf) (hcs : 0 < cs) (hvol : 0 < vol) (htt : 0 < tt) (hff : 0 < ff) :
    vol * deriv (fun tt ↦ cs * kk * aw / (kk * aw + ke * asf) + ff * exp ((-tt) * (kk * aw + ke * asf) / vol)) tt = kk * aw * cs - (kk * aw + ke * asf) * (cs * kk * aw / (kk * aw + ke * asf) + ff * exp ((-tt) * (kk * aw + ke * asf) / vol)) := by
  have hder : HasDerivAt (fun tt ↦ cs * kk * aw / (kk * aw + ke * asf) + ff * exp ((-tt) * (kk * aw + ke * asf) / vol)) _ tt :=
    ((((hasDerivAt_id' _).fun_neg.mul_const (kk * aw + ke * asf)).div_const vol).exp.const_mul ff).const_add (cs * kk * aw / (kk * aw + ke * asf))
  rw [hder.deriv]
  field_simp
  ring

/-- At the steady oxygen concentration, the recession speed equals om·cs/2 divided by the sum of the wall transfer resistance 1/kk and the evaporation resistance aw/(ke·asf). -/
theorem steady_recession_speed_as_two_resistances_in_series (kk ke aw asf cs om : ℝ) (hkk : 0 < kk) (hke : 0 < ke) (haw : 0 < aw) (hasf : 0 < asf)
    (hcs : 0 < cs) (hom : 0 < om) :
    om / 2 * kk * (cs - cs * kk * aw / (kk * aw + ke * asf)) = om * cs / 2 / (1 / kk + aw / (ke * asf)) := by
  field_simp
  ring

/-- The temperature derivative of the saturation factor exp(−bb/temp), divided by the factor itself, is bb/temp². -/
theorem relative_temperature_slope_of_saturation_factor (bb temp : ℝ) (hbb : 0 < bb) (htemp : 0 < temp) :
    deriv (fun temp ↦ exp ((-bb) / temp)) temp / exp ((-bb) / temp) = bb / temp ^ 2 := by
  have hder : HasDerivAt (fun temp ↦ exp ((-bb) / temp)) _ temp :=
    ((hasDerivAt_const _ (-bb)).fun_div (hasDerivAt_id' _) (by positivity)).exp
  rw [hder.deriv]
  field_simp
  ring

/-- The speed factor 2/(1 + u) for a doubled mass transfer coefficient minus the factor 2/(2 − u) for a doubled evaporation coefficient equals 2(1 − 2u)/((1 + u)(2 − u)), for positive u other than 2. -/
theorem difference_of_speed_factors_for_doubled_coefficients (u : ℝ) (hu : 0 < u) (hne : 2 - u ≠ 0) (hne1 : (1 + u) * (2 - u) ≠ 0) :
    2 / (1 + u) - 2 / (2 - u) = 2 * (1 - 2 * u) / ((1 + u) * (2 - u)) := by
  field_simp
  ring

end OxygenBalanceAndWallRecessionOf
